import Mathlib

/-!
# Polyether adsorption on chloride-covered copper

A copper surface in a plating bath has equivalent sites. Each is empty, carries one chloride, or carries one chloride with one polyether molecule on it; polyether does not bind to empty sites. Adsorption is at equilibrium, sites do not interact, and the solution is ideal. Temperature and electrode potential are fixed, and adsorption leaves the solution concentrations unchanged.

x = K₁c_Cl is the binding constant of chloride on empty sites times the chloride concentration. y = K₂c_P is the binding constant of polyether on chloride-occupied sites times the polyether concentration. th is the polyether coverage, the fraction of all sites that carry polyether. The two equilibria and the site balance give th = xy/(1 + x + xy), with the empty fraction 1/(1 + x + xy).
-/

open Real

namespace PolyetherAdsorptionOnChlorideCoveredCopper

/-- The two-term small-chloride form of the polyether coverage, xy(1 − x(1 + y)), is lower than the full coverage by the relative amount (x(1 + y))². -/
theorem low_chloride_form_relative_error (x y th : ℝ) (hx : 0 < x) (hy : 0 < y) (eth : th = x * y / (1 + x + x * y)) :
    x * y * (1 - x * (1 + y)) / th = 1 - (x * (1 + y)) ^ 2 := by
  subst eth
  field_simp
  ring

/-- The two-term large-chloride form of the polyether coverage, y/(1 + y) · (1 − 1/(x(1 + y))), is lower than the full coverage by the relative amount 1/(x(1 + y))². -/
theorem high_chloride_form_relative_error (x y th : ℝ) (hx : 0 < x) (hy : 0 < y) (eth : th = x * y / (1 + x + x * y)) :
    y / (1 + y) * (1 - 1 / (x * (1 + y))) / th = 1 - 1 / (x * (1 + y)) ^ 2 := by
  subst eth
  field_simp
  ring

/-- At y = 1 + 1/x, polyether covers half of all sites. -/
theorem half_coverage_at_polyether_crossover (x : ℝ) (hx : 0 < x) :
    x * (1 + 1 / x) / (1 + x + x * (1 + 1 / x)) = 1 / 2 := by
  field_simp
  ring

/-- The value of x at which the polyether coverage is half of its large-chloride limit is 1/(1 + y). Its logarithmic slope with respect to y is −y/(1 + y). -/
theorem half_maximum_chloride_log_slope (y : ℝ) (hy : 0 < y) :
    y * deriv (fun y ↦ log (1 / (1 + y))) y = (-y) / (1 + y) := by
  have hder : HasDerivAt (fun y ↦ log (1 / (1 + y))) _ y :=
    ((hasDerivAt_const _ 1).fun_div ((hasDerivAt_id' _).const_add 1) (by positivity)).log (by positivity)
  rw [hder.deriv]
  field_simp
  ring

/-- The local order of the polyether coverage in chloride concentration, at fixed polyether concentration, equals the fraction of empty sites. -/
theorem order_in_chloride_eq_empty_fraction (x y th : ℝ) (hx : 0 < x) (hy : 0 < y) (eth : th = x * y / (1 + x + x * y)) :
    x * deriv (fun x ↦ x * y / (1 + x + x * y)) x / th = 1 / (1 + x + x * y) := by
  subst eth
  have hder : HasDerivAt (fun x ↦ x * y / (1 + x + x * y)) _ x :=
    ((hasDerivAt_id' _).mul_const y).fun_div (((hasDerivAt_id' _).const_add 1).fun_add ((hasDerivAt_id' _).mul_const y)) (by positivity)
  rw [hder.deriv]
  field_simp
  ring

/-- The local order of the polyether coverage in polyether concentration, at fixed chloride concentration, equals the fraction of sites without polyether. -/
theorem order_in_polyether_eq_fraction_without_polyether (x y th : ℝ) (hx : 0 < x) (hy : 0 < y) (eth : th = x * y / (1 + x + x * y)) :
    y * deriv (fun y ↦ x * y / (1 + x + x * y)) y / th = 1 - th := by
  subst eth
  have hder : HasDerivAt (fun y ↦ x * y / (1 + x + x * y)) _ y :=
    ((hasDerivAt_id' _).const_mul x).fun_div (((hasDerivAt_id' _).const_mul x).const_add (1 + x)) (by positivity)
  rw [hder.deriv]
  field_simp

end PolyetherAdsorptionOnChlorideCoveredCopper
